import Mathlib

/-!
# Covariance and variance of reactive site pairs between two silicon dioxide surfaces

Two silicon dioxide surfaces A and B carry lattices in register, forming n facing pairs of sites. A fraction a of the sites on A and a fraction b on B are reactive (Si–OH); two facing reactive sites form one hydrogen-bonded link. The pattern on A is fixed, and every choice of the n·b reactive sites on B is equally likely.

The indicator of a site of B (1 if reactive, 0 if inert) then has mean b and variance b(1 − b), and two different sites are both reactive with probability b(n·b − 1)/(n − 1). The number of links is the sum of these indicators over the n·a sites facing reactive sites of A, which form n·a(n·a − 1) ordered pairs of different sites. Taking these expressions as given, the theorems verify the algebra for the variance of the link count, with a, b and n real.
-/

open Real

namespace CovarianceAndVarianceOfReactiveSite

/-- For positive b and n with n ≠ 1, the expression b(n·b − 1)/(n − 1) − b² for the covariance of the indicators of two different sites of B equals −b(1 − b)/(n − 1). -/
theorem site_covariance_simplifies (b n : ℝ) (hb : 0 < b) (hn : 0 < n) (hne : n - 1 ≠ 0) :
    b * (n * b - 1) / (n - 1) - b ^ 2 = (-b) * (1 - b) / (n - 1) := by
  field_simp
  ring

/-- For positive a, b and n with n ≠ 1, the sum of n·a single-site variances b(1 − b) and n·a(n·a − 1) covariances −b(1 − b)/(n − 1), which makes up the variance of the number of links, equals n²·a(1 − a)·b(1 − b)/(n − 1). -/
theorem link_count_variance_sum_simplifies (a b n : ℝ) (ha : 0 < a) (hb : 0 < b) (hn : 0 < n) (hne : n - 1 ≠ 0) :
    n * a * b * (1 - b) - n * a * (n * a - 1) * b * (1 - b) / (n - 1) = n ^ 2 * a * (1 - a) * b * (1 - b) / (n - 1) := by
  field_simp
  ring

end CovarianceAndVarianceOfReactiveSite
